import Mathlib

/-!
# Stark fans of hydrogen and the Inglis–Teller field

A hydrogen electron in a uniform static field F along z has the Hamiltonian p²/2 − 1/r + Fz (atomic units). To first order its energies are E = −κ²/2 = −1/(2n²) + (3/2)nkF, where the parabolic label k ranges between ±(n − |m| − 1). For large n, neighbouring manifolds touch at the Inglis–Teller field F_IT = 1/(3n⁵). Classically, a Kepler orbit has energy −1/(2a) and action √a. These formulas are taken as given.

The variables are positive reals: nn is the principal quantum number n; mm is |m|, the absolute value of the magnetic quantum number; y is the index j of a Laguerre function solving a separated zero-field equation, with eigenvalue ν = j + (|m| + 1)/2; aa is the semimajor axis a; ff is the field F; x is the distance from the nucleus.
-/

open Real

namespace StarkFansOfHydrogenAndThe

/-- For positive j and |m|, the squared coefficients of the Laguerre recurrence, 4ν², (j + 1)(j + |m| + 1) and j(j + |m|), add up to 6ν² + (1 − m²)/2. -/
theorem sum_of_squared_laguerre_recurrence_coefficients (y mm : ℝ) (hy : 0 < y) (hmm : 0 < mm) :
    4 * (y + (mm + 1) / 2) ^ 2 + (y + 1) * (y + mm + 1) + y * (y + mm) = 6 * (y + (mm + 1) / 2) ^ 2 + (1 - mm ^ 2) / 2 := by
  ring

/-- At fixed |m| > 0, the rise per unit field (3/2)n(n − |m| − 1) of the top level of manifold n and the fall per unit field (3/2)(n + 1)(n − |m|) of the bottom level of manifold n + 1 add up to (3/2)[2n² − |m|(2n + 1)]. -/
theorem sum_of_inner_fan_edge_shifts_per_unit_field (nn mm : ℝ) (hnn : 0 < nn) (hmm : 0 < mm) :
    3 / 2 * nn * (nn - mm - 1) + 3 / 2 * (nn + 1) * (nn - mm) = 3 / 2 * (2 * nn ^ 2 - mm * (2 * nn + 1)) := by
  ring

/-- The zero-field gap 1/(2n²) − 1/(2(n + 1)²) between manifolds n and n + 1 equals (2n + 1)/(2n²(n + 1)²). -/
theorem zero_field_gap_between_adjacent_manifolds (nn : ℝ) (hnn : 0 < nn) :
    1 / (2 * nn ^ 2) - 1 / (2 * (nn + 1) ^ 2) = (2 * nn + 1) / (2 * nn ^ 2 * (nn + 1) ^ 2) := by
  field_simp
  ring

/-- The derivative of the orbital energy −1/(2a) with respect to a, divided by the derivative of the action √a with respect to a (assumed nonzero), equals the Kepler angular frequency 1/(√a)³. -/
theorem energy_derivative_over_action_derivative_eq_kepler_frequency (aa : ℝ) (haa : 0 < aa) (hne : deriv (fun aa ↦ √aa) aa ≠ 0) :
    deriv (fun aa ↦ (-1) / (2 * aa)) aa / deriv (fun aa ↦ √aa) aa = 1 / (√aa) ^ 3 := by
  have hder1 : HasDerivAt (fun aa ↦ (-1) / (2 * aa)) _ aa :=
    (hasDerivAt_const _ (-1)).fun_div ((hasDerivAt_id' _).const_mul 2) (by positivity)
  have hder2 : HasDerivAt (fun aa ↦ √aa) _ aa :=
    (hasDerivAt_id' _).sqrt (by positivity)
  rw [hder1.deriv, hder2.deriv]
  grind

/-- For the top level k = n − 1 at F = F_IT, the expression (3/2)n³kF for the first-order fractional decrease of κ equals (n − 1)/(2n²). -/
theorem fractional_decrease_of_kappa_at_inglis_teller_field (nn : ℝ) (hnn : 0 < nn) :
    3 / 2 * nn ^ 3 * (nn - 1) / (3 * nn ^ 5) = (nn - 1) / (2 * nn ^ 2) := by
  field_simp

/-- At the distance r = 2n² and the field F = F_IT, the ratio Fr² of the applied force to the Coulomb force equals 4/(3n). -/
theorem applied_to_coulomb_force_ratio_at_inglis_teller_field (nn : ℝ) (hnn : 0 < nn) :
    (2 * nn ^ 2) ^ 2 / (3 * nn ^ 5) = 4 / (3 * nn) := by
  field_simp
  ring

/-- The derivative of the Coulomb potential energy −1/x with respect to the distance x equals the field F at x = 1/√F. -/
theorem coulomb_potential_slope_eq_field_at_saddle_distance (ff : ℝ) (hff : 0 < ff) :
    deriv (fun x ↦ (-1) / x) (1 / √ff) = ff := by
  have hder : HasDerivAt (fun x ↦ (-1) / x) _ (1 / √ff) :=
    (hasDerivAt_const _ (-1)).fun_div (hasDerivAt_id' _) (by positivity)
  rw [hder.deriv]
  grind

/-- At the saddle point z = −1/√F on the field axis, the potential energy −1/r + Fz equals −2√F. -/
theorem potential_energy_at_saddle (ff : ℝ) (hff : 0 < ff) :
    (-1) / (1 / √ff) - ff * (1 / √ff) = (-2) * √ff := by
  field_simp
  rw [Real.sq_sqrt (by positivity)]
  ring

/-- The ratio of F_IT to 1/(16n⁴), the field at which the saddle energy equals the unperturbed energy of manifold n, is 16/(3n). -/
theorem ratio_of_inglis_teller_field_to_saddle_threshold_field (nn : ℝ) (hnn : 0 < nn) :
    16 * nn ^ 4 / (3 * nn ^ 5) = 16 / (3 * nn) := by
  field_simp

end StarkFansOfHydrogenAndThe
